import Mathlib

/-!
# Flux prefactor and surface expansion in thermal desorption

Molecules desorb from a crystal surface at temperature T. The desorption rate is found from the flux that a dilute ideal gas in equilibrium with the surface would send onto it. The symbol t is the thermal energy kT, with k the Boltzmann constant, m is the mass of one gas molecule, hs is the Planck constant h (not the reduced one), and lam is the thermal wavelength h/√(2πmkT). Pressure and flux are each a prefactor times the same factor, which contains the internal partition function and the chemical potential.

The Arrhenius energy of a quantity X is t² · d(ln X)/dt, which equals kT² · d(ln X)/dT. The symbol al is α/k, where α is the constant linear thermal expansion coefficient of the surface lattice. The area per adsorption site is proportional to exp(2·al·t).
-/

open Real

namespace FluxPrefactorAndSurfaceExpansionIn

/-- The pressure prefactor kT/λ³ divided by √(2πmkT) equals the flux prefactor kT/(hλ²), where λ is the thermal wavelength. -/
theorem flux_prefactor_from_pressure_prefactor (m t hs lam : ℝ) (hm : 0 < m) (ht : 0 < t) (hhs : 0 < hs)
    (elam : lam = hs / √(2 * π * m * t)) :
    t / lam ^ 3 / √(2 * π * m * t) = t / (hs * lam ^ 2) := by
  subst elam
  field_simp

/-- For a site area proportional to exp(2·al·t), the Arrhenius energy of the area is 2·al·t², which is 2αkT². -/
theorem arrhenius_energy_of_site_area (t al : ℝ) (ht : 0 < t) (hal : 0 < al) :
    t ^ 2 * deriv (fun t ↦ log (exp (2 * al * t))) t = 2 * al * t ^ 2 := by
  have hder : HasDerivAt (fun t ↦ log (exp (2 * al * t))) _ t :=
    ((hasDerivAt_id' _).const_mul (2 * al)).exp.log (by positivity)
  rw [hder.deriv]
  field_simp

end FluxPrefactorAndSurfaceExpansionIn
